import Mathlib

/-!
# Critical misfit strain of a two-phase film from stress and energy data

A homogeneous, coherent film modelling BiFeO₃ is in phase 1 (rhombohedral-like) or phase 2 (tetragonal-like) under equibiaxial in-plane strain x, positive in tension. Temperature is fixed, the top is traction-free, and surface and interface energies are omitted. Both phases are linearly elastic with common biaxial modulus Ms > 0. Their stress-free strains are x1, x2, with energy densities G1, G2 there. Phase 1 has stress Ms(x − x1) and energy density f₁ = G1 + Ms(x − x1)², and phase 2 likewise.

The substrate imposes the strain xs. The data are the phase 1 stresses pa at xs + Ls (Ls > 0) and pb at xs, the phase 2 stress pc at xs, and pd = f₂ − f₁ at xs. Inversion gives Ms = (pa − pb)/Ls, x1 = xs − pb/Ms, x2 = xs − pc/Ms and G2 − G1 = pd + (pb² − pc²)/Ms.
-/

open Real

namespace CriticalMisfitStrainOfATwo

/-- At strain x, the energy density difference f₂ − f₁ equals G2 − G1 − Ms(x2 − x1)(2x − x1 − x2). -/
theorem phase_energy_difference (x x1 x2 G1 G2 Ms : ℝ) (hMs : 0 < Ms) :
    G2 + Ms * (x - x2) ^ 2 - (G1 + Ms * (x - x1) ^ 2) = G2 - G1 - Ms * (x2 - x1) * (2 * x - x1 - x2) := by
  ring

/-- If the stress-free strains differ, the two phases have equal energy density at the critical strain (x1 + x2)/2 + (G2 − G1)/(2Ms(x2 − x1)). -/
theorem energies_equal_at_critical_strain (x1 x2 G1 G2 Ms : ℝ) (hMs : 0 < Ms) (hne : 2 * Ms * (x2 - x1) ≠ 0) :
    G1 + Ms * ((x1 + x2) / 2 + (G2 - G1) / (2 * Ms * (x2 - x1)) - x1) ^ 2 = G2 + Ms * ((x1 + x2) / 2 + (G2 - G1) / (2 * Ms * (x2 - x1)) - x2) ^ 2 := by
  grind

/-- The derivative of f₂ − f₁ with respect to the strain is 2Ms(x1 − x2) at every strain. -/
theorem energy_difference_has_constant_slope (x x1 x2 G1 G2 Ms : ℝ) (hMs : 0 < Ms) :
    deriv (fun x ↦ G2 + Ms * (x - x2) ^ 2 - G1 - Ms * (x - x1) ^ 2) x = 2 * Ms * (x1 - x2) := by
  have hder : HasDerivAt (fun x ↦ G2 + Ms * (x - x2) ^ 2 - G1 - Ms * (x - x1) ^ 2) _ x :=
    ((((((hasDerivAt_id' _).sub_const x2).fun_pow 2).const_mul Ms).const_add G2).sub_const G1).fun_sub ((((hasDerivAt_id' _).sub_const x1).fun_pow 2).const_mul Ms)
  rw [hder.deriv]
  ring

/-- With x1, x2 and G2 − G1 given by the inversion formulas and pc ≠ pb, the critical strain equals xs − pd/(2(pc − pb)), which contains neither Ms nor pa. -/
theorem critical_strain_from_data (xs Ms pb pc pd : ℝ) (hMs : 0 < Ms) (hne : 2 * Ms * (xs - pc / Ms - (xs - pb / Ms)) ≠ 0)
    (hne1 : 2 * (pc - pb) ≠ 0) :
    (xs - pb / Ms + (xs - pc / Ms)) / 2 + (pd + (pb ^ 2 - pc ^ 2) / Ms) / (2 * Ms * (xs - pc / Ms - (xs - pb / Ms))) = xs - pd / (2 * (pc - pb)) := by
  grind

/-- The squares of the partial derivatives of the inferred modulus (pa − pb)/Ls with respect to the stresses pa and pb add up to 2/Ls². -/
theorem modulus_sum_of_squared_sensitivities (Ls pa pb : ℝ) (hLs : 0 < Ls) :
    (deriv (fun pa ↦ (pa - pb) / Ls) pa) ^ 2 + (deriv (fun pb ↦ (pa - pb) / Ls) pb) ^ 2 = 2 / Ls ^ 2 := by
  have hder1 : HasDerivAt (fun pa ↦ (pa - pb) / Ls) _ pa :=
    ((hasDerivAt_id' _).sub_const pb).div_const Ls
  have hder2 : HasDerivAt (fun pb ↦ (pa - pb) / Ls) _ pb :=
    ((hasDerivAt_id' _).const_sub pa).div_const Ls
  rw [hder1.deriv, hder2.deriv]
  ring

/-- The inferred stress-free strain of phase 1 has partial derivative pb/(Ms²·Ls) with respect to the stress pa, where Ms = (pa − pb)/Ls. -/
theorem phase1_stress_free_strain_sensitivity_to_pa (xs Ls pa pb : ℝ) (hLs : 0 < Ls) (hne : pa - pb ≠ 0)
    (hne1 : ((pa - pb) / Ls) ^ 2 * Ls ≠ 0) :
    deriv (fun pa ↦ xs - pb * Ls / (pa - pb)) pa = pb / (((pa - pb) / Ls) ^ 2 * Ls) := by
  have hder : HasDerivAt (fun pa ↦ xs - pb * Ls / (pa - pb)) _ pa :=
    ((hasDerivAt_const _ (pb * Ls)).fun_div ((hasDerivAt_id' _).sub_const pb) hne).const_sub xs
  rw [hder.deriv]
  field_simp
  ring

/-- The inferred stress-free strain of phase 1 has partial derivative −pa/(Ms²·Ls) with respect to the stress pb, where Ms = (pa − pb)/Ls. -/
theorem phase1_stress_free_strain_sensitivity_to_pb (xs Ls pa pb : ℝ) (hLs : 0 < Ls) (hne : pa - pb ≠ 0)
    (hne1 : ((pa - pb) / Ls) ^ 2 * Ls ≠ 0) :
    deriv (fun pb ↦ xs - pb * Ls / (pa - pb)) pb = (-pa) / (((pa - pb) / Ls) ^ 2 * Ls) := by
  have hder : HasDerivAt (fun pb ↦ xs - pb * Ls / (pa - pb)) _ pb :=
    (((hasDerivAt_id' _).mul_const Ls).fun_div ((hasDerivAt_id' _).const_sub pa) hne).const_sub xs
  rw [hder.deriv]
  field_simp
  ring

/-- At fixed stress pc, the stress-free strain xs − pc/Ms of phase 2 has derivative pc/Ms² with respect to the modulus. -/
theorem phase2_stress_free_strain_sensitivity_to_modulus (xs Ms pc : ℝ) (hMs : 0 < Ms) :
    deriv (fun Ms ↦ xs - pc / Ms) Ms = pc / Ms ^ 2 := by
  have hder : HasDerivAt (fun Ms ↦ xs - pc / Ms) _ Ms :=
    ((hasDerivAt_const _ pc).fun_div (hasDerivAt_id' _) (by positivity)).const_sub xs
  rw [hder.deriv]
  ring

/-- The squares of the partial derivatives of the inferred stress-free strain of phase 2 with respect to pa, pb and pc add up to (1 + 2pc²/(pa − pb)²)/Ms², where Ms = (pa − pb)/Ls. -/
theorem phase2_stress_free_strain_sum_of_squared_sensitivities (xs Ls pa pb pc : ℝ) (hLs : 0 < Ls) (hne : pa - pb ≠ 0) (hne1 : ((pa - pb) / Ls) ^ 2 ≠ 0)
    (hne2 : (pa - pb) ^ 2 ≠ 0) :
    (deriv (fun pa ↦ xs - pc * Ls / (pa - pb)) pa) ^ 2 + (deriv (fun pb ↦ xs - pc * Ls / (pa - pb)) pb) ^ 2 + (deriv (fun pc ↦ xs - pc * Ls / (pa - pb)) pc) ^ 2 = (1 + 2 * pc ^ 2 / (pa - pb) ^ 2) / ((pa - pb) / Ls) ^ 2 := by
  have hder1 : HasDerivAt (fun pa ↦ xs - pc * Ls / (pa - pb)) _ pa :=
    ((hasDerivAt_const _ (pc * Ls)).fun_div ((hasDerivAt_id' _).sub_const pb) hne).const_sub xs
  have hder2 : HasDerivAt (fun pb ↦ xs - pc * Ls / (pa - pb)) _ pb :=
    ((hasDerivAt_const _ (pc * Ls)).fun_div ((hasDerivAt_id' _).const_sub pa) hne).const_sub xs
  have hder3 : HasDerivAt (fun pc ↦ xs - pc * Ls / (pa - pb)) _ pc :=
    (((hasDerivAt_id' _).mul_const Ls).div_const (pa - pb)).const_sub xs
  rw [hder1.deriv, hder2.deriv, hder3.deriv]
  field_simp
  ring

/-- The inferred stress-free energy density difference G2 − G1 has partial derivative −(pb² − pc²)/(Ms²·Ls) with respect to the stress pa, where Ms = (pa − pb)/Ls. -/
theorem stress_free_energy_difference_sensitivity_to_pa (Ls pa pb pc pd : ℝ) (hLs : 0 < Ls) (hne : pa - pb ≠ 0)
    (hne1 : ((pa - pb) / Ls) ^ 2 * Ls ≠ 0) :
    deriv (fun pa ↦ pd + (pb ^ 2 - pc ^ 2) * Ls / (pa - pb)) pa = (-(pb ^ 2 - pc ^ 2)) / (((pa - pb) / Ls) ^ 2 * Ls) := by
  have hder : HasDerivAt (fun pa ↦ pd + (pb ^ 2 - pc ^ 2) * Ls / (pa - pb)) _ pa :=
    ((hasDerivAt_const _ ((pb ^ 2 - pc ^ 2) * Ls)).fun_div ((hasDerivAt_id' _).sub_const pb) hne).const_add pd
  rw [hder.deriv]
  field_simp
  ring

/-- The inferred difference G2 − G1 has partial derivative (pb² − pc²)/(Ms²·Ls) + 2pb/Ms with respect to the stress pb, where Ms = (pa − pb)/Ls. -/
theorem stress_free_energy_difference_sensitivity_to_pb (Ls pa pb pc pd : ℝ) (hLs : 0 < Ls) (hne : pa - pb ≠ 0)
    (hne1 : ((pa - pb) / Ls) ^ 2 * Ls ≠ 0) (hne2 : (pa - pb) / Ls ≠ 0) :
    deriv (fun pb ↦ pd + (pb ^ 2 - pc ^ 2) * Ls / (pa - pb)) pb = (pb ^ 2 - pc ^ 2) / (((pa - pb) / Ls) ^ 2 * Ls) + 2 * pb / ((pa - pb) / Ls) := by
  have hder : HasDerivAt (fun pb ↦ pd + (pb ^ 2 - pc ^ 2) * Ls / (pa - pb)) _ pb :=
    (((((hasDerivAt_id' _).fun_pow 2).sub_const (pc ^ 2)).mul_const Ls).fun_div ((hasDerivAt_id' _).const_sub pa) hne).const_add pd
  rw [hder.deriv]
  field_simp
  ring

/-- The inferred difference G2 − G1 has partial derivative −2pc/Ms with respect to the stress pc, where Ms = (pa − pb)/Ls. -/
theorem stress_free_energy_difference_sensitivity_to_pc (Ls pa pb pc pd : ℝ) (hLs : 0 < Ls) (hne : pa - pb ≠ 0) (hne1 : (pa - pb) / Ls ≠ 0) :
    deriv (fun pc ↦ pd + (pb ^ 2 - pc ^ 2) * Ls / (pa - pb)) pc = (-2) * pc / ((pa - pb) / Ls) := by
  have hder : HasDerivAt (fun pc ↦ pd + (pb ^ 2 - pc ^ 2) * Ls / (pa - pb)) _ pc :=
    (((((hasDerivAt_id' _).fun_pow 2).const_sub (pb ^ 2)).mul_const Ls).div_const (pa - pb)).const_add pd
  rw [hder.deriv]
  field_simp
  ring

end CriticalMisfitStrainOfATwo
